import Mathlib

/-!
# Fermi functions in a thermoelectric conductor between two reservoirs

A hot and a cold reservoir exchange independent electrons through an elastic conductor. Each reservoir fills its states according to the Fermi function 1/(eˣ + 1), where x is the electron energy measured from that reservoir's electrochemical potential, divided by k_B times its temperature (k_B is the Boltzmann constant). The temperatures of the hot and the cold reservoir are ta and tb. Energies are counted from the hot electrochemical potential, and u is the energy at which the cold one lies, here taken as positive. The function ln(1 + e⁻ˣ) appears when the Fermi functions are integrated over energy to find the power delivered by a conductor that transmits only above a threshold energy.
-/

open Real

namespace FermiFunctionsInAThermoelectricConductor

/-- At the electron energy u / (1 - tb / ta), the energy measured from a reservoir's own electrochemical potential and divided by its temperature is the same for the hot and the cold reservoir. -/
theorem reduced_energies_equal_at_crossing_energy (u ta tb : ℝ) (hu : 0 < u) (hta : 0 < ta) (htb : 0 < tb) (hne : 1 - tb / ta ≠ 0) :
    u / (1 - tb / ta) / ta = (u / (1 - tb / ta) - u) / tb := by
  grind

/-- For x > 0, the derivative of ln(1 + e⁻ˣ) with respect to x is minus the Fermi function 1/(eˣ + 1). -/
theorem deriv_log_one_add_exp_neg_eq_neg_fermi (x : ℝ) (hx : 0 < x) :
    deriv (fun x ↦ log (1 + exp (-x))) x = (-1) / (exp x + 1) := by
  have hder : HasDerivAt (fun x ↦ log (1 + exp (-x))) _ x :=
    ((hasDerivAt_id' _).fun_neg.exp.const_add 1).log (by positivity)
  rw [hder.deriv]
  simp only [Real.exp_add, Real.exp_sub, Real.exp_neg]
  field_simp

end FermiFunctionsInAThermoelectricConductor
